import Mathlib

/-!
# Bound-state energy algebra for the moments of the stochastic heat equation

Consider the one-dimensional stochastic heat equation ∂Z/∂t = ν ∂²Z/∂x² + σξZ, with unit Gaussian space-time white noise ξ and the Itô product. Its N-point moments evolve in imaginary time like N attractive bosons with H = −ν Σᵢ ∂²/∂xᵢ² − σ² Σ δ(xᵢ − xⱼ), the last sum running over pairs. The bound state exp(−κ Σ |xᵢ − xⱼ|) has energy E(N) = −a(N³ − N), where κ = σ²/(4ν) and a = νκ²/3. These facts are taken as given; the theorems are algebraic steps.

In the first theorem, s is the noise amplitude σ, v is the diffusion coefficient ν, and kap is the inverse length κ. In the second, n and m are the particle numbers of two separate clusters, treated as positive reals, so the total number is N = n + m.
-/

open Real

namespace BoundStateEnergyAlgebraForThe

/-- For positive noise amplitude σ and diffusion coefficient ν, with κ = σ²/(4ν), the energy coefficient a = νκ²/3 equals σ⁴/(48ν). -/
theorem energy_coefficient_in_terms_of_noise_and_diffusion (s v kap : ℝ) (hs : 0 < s) (hv : 0 < v) (ekap : kap = s ^ 2 / (4 * v)) :
    v * kap ^ 2 / 3 = s ^ 4 / (48 * v) := by
  subst ekap
  field_simp
  ring

/-- The value of N³ − N at N = n + m exceeds the sum of its values at n and at m by 3nm(n + m). This difference is the energy E(n) + E(m) − E(n + m) needed to split the bound state into two clusters, in units of a. -/
theorem two_cluster_energy_gap_cubic_identity (n m : ℝ) (hn : 0 < n) (hm : 0 < m) :
    (n + m) ^ 3 - (n + m) - (n ^ 3 - n) - (m ^ 3 - m) = 3 * n * m * (n + m) := by
  ring

end BoundStateEnergyAlgebraForThe
